import Mathlib

/-!
# Axially heated horizontal channel flow: identities for the velocity and temperature profiles

A Boussinesq gas flows steadily, fully developed, between horizontal no-slip plates at z = ±Hs/2 (z upward), with mean speed Us. Both walls warm downstream with temperature gradient Gs; floor minus ceiling temperature is dT. gs is gravitational acceleration, bs the thermal expansion coefficient, rhos the reference density, nus the kinematic viscosity, kaps the thermal diffusivity. uz is the axial velocity, Ps = −12·rhos·nus·Us/Hs² the midplane axial pressure gradient, s = 2z/Hs the scaled height, lams (also lam) = gs·bs·Gs·Hs³/(72·nus·Us) the buoyancy parameter, and Pes = Us·Hs/kaps the Péclet number.

The theorems are algebraic identities for three expressions taken as given: the velocity,
uz = (z²−Hs²/4)·[Ps/(2·rhos·nus) + gs·bs·Gs·z/(6·nus)],
the net volume flow per unit width above level s,
Q = (Us·Hs/16)(1−s)²[4(2+s)−3·lam·(1+s)²],
and the temperature relative to the local mean of the wall temperatures,
θ = −dT·s/2 − (Gs·Hs·Pes/32)(1−s²)[5−s²−lams·s·(7−3s²)/5].
-/

open Real

namespace AxiallyHeatedHorizontalChannelFlowIdentities

/-- The factorised velocity profile expands to a cubic in the height z. Its even terms are proportional to the midplane pressure gradient Ps and its odd terms to the axial temperature gradient Gs. -/
theorem factorised_velocity_expands_to_cubic (z Hs Us Gs gs bs nus rhos Ps uz : ℝ) (hHs : 0 < Hs) (hUs : 0 < Us) (hGs : 0 < Gs)
    (hgs : 0 < gs) (hbs : 0 < bs) (hnus : 0 < nus) (hrhos : 0 < rhos)
    (ePs : Ps = (-12) * rhos * nus * Us / Hs ^ 2)
    (euz : uz = (z ^ 2 - Hs ^ 2 / 4) * (Ps / (2 * rhos * nus) + gs * bs * Gs * z / (6 * nus))) :
    uz = Ps * z ^ 2 / (2 * rhos * nus) + gs * bs * Gs * z ^ 3 / (6 * nus) - gs * bs * Gs * Hs ^ 2 * z / (24 * nus) - Ps * Hs ^ 2 / (8 * rhos * nus) := by
  subst euz ePs
  ring

/-- With Ps = −12·rhos·nus·Us/Hs² and z = Hs·s/2, the velocity is the sum of the plane Poiseuille flow (3/2)·Us·(1−s²) and the buoyant counterflow −gs·bs·Gs·Hs³·s·(1−s²)/(48·nus). -/
theorem velocity_eq_poiseuille_plus_buoyant_counterflow (s Hs Us Gs gs bs nus rhos : ℝ) (hHs : 0 < Hs) (hUs : 0 < Us) (hGs : 0 < Gs)
    (hgs : 0 < gs) (hbs : 0 < bs) (hnus : 0 < nus) (hrhos : 0 < rhos) :
    ((Hs * s / 2) ^ 2 - Hs ^ 2 / 4) * ((-12) * rhos * nus * Us / Hs ^ 2 / (2 * rhos * nus) + gs * bs * Gs * (Hs * s / 2) / (6 * nus)) = 3 / 2 * Us * (1 - s ^ 2) - gs * bs * Gs * Hs ^ 3 / (48 * nus) * s * (1 - s ^ 2) := by
  field_simp
  ring

/-- In terms of the scaled height and the buoyancy parameter, the velocity equals (3/2)·Us·(1−s²)·(1−lams·s). -/
theorem velocity_in_terms_of_buoyancy_parameter (s Hs Us Gs gs bs nus rhos lams : ℝ) (hHs : 0 < Hs) (hUs : 0 < Us) (hGs : 0 < Gs)
    (hgs : 0 < gs) (hbs : 0 < bs) (hnus : 0 < nus) (hrhos : 0 < rhos)
    (elams : lams = gs * bs * Gs * Hs ^ 3 / (72 * nus * Us)) :
    ((Hs * s / 2) ^ 2 - Hs ^ 2 / 4) * ((-12) * rhos * nus * Us / Hs ^ 2 / (2 * rhos * nus) + gs * bs * Gs * (Hs * s / 2) / (6 * nus)) = 3 / 2 * Us * (1 - s ^ 2) * (1 - lams * s) := by
  subst elams
  field_simp
  ring

/-- The Grashof number of the axial gradient, gs·bs·Gs·Hs⁴/nus², divided by the Reynolds number Us·Hs/nus equals 72·lams. -/
theorem grashof_over_reynolds_eq_72_mul_buoyancy_parameter (Hs Us Gs gs bs nus lams : ℝ) (hHs : 0 < Hs) (hUs : 0 < Us) (hGs : 0 < Gs) (hgs : 0 < gs)
    (hbs : 0 < bs) (hnus : 0 < nus) (elams : lams = gs * bs * Gs * Hs ^ 3 / (72 * nus * Us)) :
    gs * bs * Gs * Hs ^ 4 / nus ^ 2 / (Us * Hs / nus) = 72 * lams := by
  subst elams
  field_simp

/-- For lam > 0, the square bracket in the volume flow Q equals −(lam−1)(3·lam+1)/lam at s = 1/lam, the level that for lam > 1 is the lower edge of the return flow. -/
theorem volume_flow_bracket_at_reversal_level (lam : ℝ) (hlam : 0 < lam) :
    4 * (2 + 1 / lam) - 3 * lam * (1 + 1 / lam) ^ 2 = (-(lam - 1)) * (3 * lam + 1) / lam := by
  field_simp
  ring

/-- At the floor, z = −Hs/2, the temperature profile θ takes the prescribed wall value dT/2. -/
theorem temperature_profile_at_floor (dT Hs Us Gs gs bs nus kaps : ℝ) (hHs : 0 < Hs) (hUs : 0 < Us) (hGs : 0 < Gs)
    (hgs : 0 < gs) (hbs : 0 < bs) (hnus : 0 < nus) (hkaps : 0 < kaps) :
    (-dT) * (2 * ((-Hs) / 2) / Hs) / 2 - Gs * Hs * (Us * Hs / kaps) / 32 * (1 - (2 * ((-Hs) / 2) / Hs) ^ 2) * (5 - (2 * ((-Hs) / 2) / Hs) ^ 2 - gs * bs * Gs * Hs ^ 3 / (72 * nus * Us) / 5 * (2 * ((-Hs) / 2) / Hs) * (7 - 3 * (2 * ((-Hs) / 2) / Hs) ^ 2)) = dT / 2 := by
  field_simp
  ring

/-- At the ceiling, z = Hs/2, the temperature profile θ takes the prescribed wall value −dT/2. -/
theorem temperature_profile_at_ceiling (dT Hs Us Gs gs bs nus kaps : ℝ) (hHs : 0 < Hs) (hUs : 0 < Us) (hGs : 0 < Gs)
    (hgs : 0 < gs) (hbs : 0 < bs) (hnus : 0 < nus) (hkaps : 0 < kaps) :
    (-dT) * (2 * (Hs / 2) / Hs) / 2 - Gs * Hs * (Us * Hs / kaps) / 32 * (1 - (2 * (Hs / 2) / Hs) ^ 2) * (5 - (2 * (Hs / 2) / Hs) ^ 2 - gs * bs * Gs * Hs ^ 3 / (72 * nus * Us) / 5 * (2 * (Hs / 2) / Hs) * (7 - 3 * (2 * (Hs / 2) / Hs) ^ 2)) = (-dT) / 2 := by
  field_simp
  ring

/-- On the midplane, z = 0, the temperature profile θ equals −5·Gs·Hs·Pes/32, so it lies below the mean of the two wall temperatures by 5·Gs·Hs·Pes/32. -/
theorem midplane_temperature_deficit (dT Hs Us Gs gs bs nus kaps Pes : ℝ) (hHs : 0 < Hs) (hUs : 0 < Us) (hGs : 0 < Gs)
    (hgs : 0 < gs) (hbs : 0 < bs) (hnus : 0 < nus) (hkaps : 0 < kaps)
    (ePes : Pes = Us * Hs / kaps) :
    (-dT) * (2 * 0 / Hs) / 2 - Gs * Hs * (Us * Hs / kaps) / 32 * (1 - (2 * 0 / Hs) ^ 2) * (5 - (2 * 0 / Hs) ^ 2 - gs * bs * Gs * Hs ^ 3 / (72 * nus * Us) / 5 * (2 * 0 / Hs) * (7 - 3 * (2 * 0 / Hs) ^ 2)) = (-5) * Gs * Hs * Pes / 32 := by
  subst ePes
  ring

end AxiallyHeatedHorizontalChannelFlowIdentities
